import Mathlib

/-!
# Two-site tight-binding chain: slope of E² at the branch point and normalisation of the lower-band eigenvector

Independent electrons move on an infinite chain with two sites per cell, A and B, of energies +dd and −dd. The hopping matrix element is −ta within a cell and −tb between cells. With q the wave number times the cell length, the bands are ±E, where E² = dd² + ta² + tb² + 2·ta·tb·cos q.

For an open gap, the bands meet at the complex point q = π + i·et, with et > 0 and cosh et = (dd² + ta² + tb²)/(2·ta·tb). Writing q = π + i(et − s), so that s measures the distance below this point, gives E² = 2·ta·tb·(cosh et − cosh(et − s)).

The ionic chain has ta = tb = tt and dd > 0. For real q, its lower-band eigenvector has components u_B = √[(1 + dd/E)/2] and u_A = f·u_B/(dd + E), where f = tt·(1 + e^(−iq)) and |f|² = 2·tt²·(1 + cos q).
-/

open Real

namespace TwoSiteTightBindingChainSlope

/-- For positive ta, tb and et, the squared band energy E² = 2·ta·tb·(cosh et − cosh(et − s)) has derivative 2·ta·tb·sinh et with respect to s at the branch point s = 0. -/
theorem squared_energy_slope_at_branch_point (ta tb et : ℝ) (hta : 0 < ta) (htb : 0 < tb) (het : 0 < et) :
    deriv (fun s ↦ 2 * ta * tb * (cosh et - cosh (et - s))) 0 = 2 * ta * tb * sinh et := by
  have hder : HasDerivAt (fun s ↦ 2 * ta * tb * (cosh et - cosh (et - s))) _ 0 :=
    (((hasDerivAt_id' _).const_sub et).cosh.const_sub (cosh et)).const_mul (2 * ta * tb)
  rw [hder.deriv]
  ring

/-- In the ionic chain with positive dd and tt, and with E = √(dd² + 2·tt²·(1 + cos q)) and (dd + E)² nonzero, the sum |u_A|² + |u_B|², written as ½(1 + dd/E)·(1 + |f|²/(dd + E)²), equals 1. -/
theorem ionic_chain_lower_band_eigenvector_normalised (q dd tt : ℝ) (hdd : 0 < dd) (htt : 0 < tt)
    (hne : √(dd ^ 2 + 2 * tt ^ 2 * (1 + cos q)) ≠ 0)
    (hne1 : (dd + √(dd ^ 2 + 2 * tt ^ 2 * (1 + cos q))) ^ 2 ≠ 0) :
    (1 + dd / √(dd ^ 2 + 2 * tt ^ 2 * (1 + cos q))) / 2 * (1 + 2 * tt ^ 2 * (1 + cos q) / (dd + √(dd ^ 2 + 2 * tt ^ 2 * (1 + cos q))) ^ 2) = 1 := by
  grind

end TwoSiteTightBindingChainSlope
